import Mathlib

/-!
# Hamilton's equations for the harmonic C–O stretch

Carbon monoxide is modelled as two classical point masses on a line, joined by a harmonic spring of stiffness k. Here mass is the reduced mass, w = √(k/mass) is the angular frequency, and t is the time. The symbols x and p denote the initial bond extension and its initial conjugate momentum, so the vibrational energy is p²/(2·mass) + k·x²/2. The extension and momentum at time t are

xflow = x·cos(w·t) + p·sin(w·t)/(mass·w),
pflow = p·cos(w·t) − mass·w·x·sin(w·t).

The theorems verify by differentiation with respect to t that these expressions satisfy Hamilton's two equations for the vibration. Both assume that x, p, t, mass and w are positive.
-/

open Real

namespace HamiltonSEquationsForTheHarmonic

/-- The time derivative of the bond extension equals the momentum at that time, pflow, divided by the reduced mass. -/
theorem extension_deriv_eq_momentum_div_mass (x p t mass w pflow : ℝ) (hx : 0 < x) (hp : 0 < p) (ht : 0 < t) (hmass : 0 < mass)
    (hw : 0 < w) (epflow : pflow = p * cos (w * t) - mass * w * x * sin (w * t)) :
    deriv (fun t ↦ x * cos (w * t) + p * sin (w * t) / (mass * w)) t = pflow / mass := by
  subst epflow
  have hder : HasDerivAt (fun t ↦ x * cos (w * t) + p * sin (w * t) / (mass * w)) _ t :=
    (((hasDerivAt_id' _).const_mul w).cos.const_mul x).fun_add ((((hasDerivAt_id' _).const_mul w).sin.const_mul p).div_const (mass * w))
  rw [hder.deriv]
  field_simp
  ring

/-- The time derivative of the momentum equals the harmonic restoring force −mass·w²·xflow, where xflow is the bond extension at that time. -/
theorem momentum_deriv_eq_restoring_force (x p t mass w xflow : ℝ) (hx : 0 < x) (hp : 0 < p) (ht : 0 < t) (hmass : 0 < mass)
    (hw : 0 < w) (exflow : xflow = x * cos (w * t) + p * sin (w * t) / (mass * w)) :
    deriv (fun t ↦ p * cos (w * t) - mass * w * x * sin (w * t)) t = (-mass) * w ^ 2 * xflow := by
  subst exflow
  have hder : HasDerivAt (fun t ↦ p * cos (w * t) - mass * w * x * sin (w * t)) _ t :=
    (((hasDerivAt_id' _).const_mul w).cos.const_mul p).fun_sub (((hasDerivAt_id' _).const_mul w).sin.const_mul (mass * w * x))
  rw [hder.deriv]
  field_simp
  ring

end HamiltonSEquationsForTheHarmonic
